# An overlap bound on basis-set superposition error in finite dimension

Q: Take an atom described by one basis function, and add a second function centred where a neighbour would sit, without the neighbour. The atom's energy can drop although the atom is unchanged. In a dimer calculation that drop passes for binding. How large can it be?

A: With two functions you can compute it. Let $u$ and $v$ be orthonormal eigenvectors of the atom's Hamiltonian $H$, with energies $E_0\le E_1$ and $u$ a ground state, and let the one basis function be $x=au+bv$ with $a^2+b^2=1$. The cross terms vanish, so its energy is $a^2E_0+b^2E_1$. If the ghost function completes the plane of $u$ and $v$, the energy falls to $E_0$. The drop is

$$a^2E_0+(1-a^2)E_1-E_0=(1-a^2)(E_1-E_0).$$

The weight $1-a^2$ that $x$ lacks on the ground state multiplies an energy range. For larger bases the same form, with the full spectral width, is an upper bound.

Q: What are the atom and its basis in the formal version?

A: `V` is a finite-dimensional real inner-product space, a large reference space holding every function in play. The inner product is the overlap integral, and $H$ is now the atom's Hamiltonian projected onto `V`.

In Lean 4 with Mathlib:

```lean
import Mathlib

open scoped InnerProductSpace

namespace BasisSetSuperposition

noncomputable section

variable {V : Type*} [NormedAddCommGroup V] [InnerProductSpace ℝ V] [FiniteDimensional ℝ V]
```

A basis enters only through its span, a subspace $U$ (not a potential), so its functions may be non-orthogonal. The enlarged span is $W$, and `U ≤ W` means inclusion. The variational energy $E(U)$ is the infimum of $\langle x,Hx\rangle$ over unit vectors $x\in U$.

```lean
/-- The variational energy of `H` in the basis space `U`: the infimum of `⟨x, H x⟩` over the unit
vectors of `U`. It is meaningful for nonzero `U`; for the zero subspace the set is empty and the
value is 0. -/
def energy (H : V →ₗ[ℝ] V) (U : Submodule ℝ V) : ℝ :=
  sInf {r | ∃ x ∈ U, ‖x‖ = 1 ∧ r = ⟪x, H x⟫_ℝ}
```

Q: An infimum could be $-\infty$.

A: Not here. For unit $x$, Cauchy–Schwarz gives $|\langle x,Hx\rangle|\le\|Hx\|\le\|H\|$. The set is bounded below, and $E(U)\le\langle x,Hx\rangle$ for each unit $x\in U$.

```lean
/-- The variational energy of a basis space is at most the mean energy of any unit vector
in it. -/
theorem energy_le (H : V →ₗ[ℝ] V) {U : Submodule ℝ V} {x : V} (hx : x ∈ U) (h1 : ‖x‖ = 1) :
    energy H U ≤ ⟪x, H x⟫_ℝ := by
  refine csInf_le ⟨-‖LinearMap.toContinuousLinearMap H‖, ?_⟩ ⟨x, hx, h1, rfl⟩
  -- the operator norm bounds all mean energies
  rintro r ⟨y, -, hy, rfl⟩
  have h2 : ‖H y‖ ≤ ‖LinearMap.toContinuousLinearMap H‖ * ‖y‖ :=
    (LinearMap.toContinuousLinearMap H).le_opNorm y
  have h3 := abs_real_inner_le_norm y (H y)
  rw [hy, one_mul] at h3
  rw [hy, mul_one] at h2
  linarith [neg_abs_le ⟪y, H y⟫_ℝ]
```

For nonzero $y\in U$, apply this to $y/\|y\|$ and multiply by $\|y\|^2$:

$$E(U)\,\|y\|^2\le\langle y,Hy\rangle .$$

For $y=0$ both sides are zero.

```lean
/-- For vectors of any length in the basis space, `⟨y, H y⟩` is at least the variational energy
times the squared norm. -/
theorem energy_mul_le (H : V →ₗ[ℝ] V) {U : Submodule ℝ V} {y : V} (hy : y ∈ U) :
    energy H U * ‖y‖ ^ 2 ≤ ⟪y, H y⟫_ℝ := by
  by_cases h0 : y = 0
  · simp [h0]
  have hn : ‖y‖ ≠ 0 := norm_ne_zero_iff.2 h0
  have h1 : ‖‖y‖⁻¹ • y‖ = 1 := by
    rw [norm_smul, norm_inv, norm_norm, inv_mul_cancel₀ hn]
  have h := energy_le H (U.smul_mem ‖y‖⁻¹ hy) h1
  rw [map_smul, real_inner_smul_left, real_inner_smul_right] at h
  calc energy H U * ‖y‖ ^ 2 ≤ (‖y‖⁻¹ * (‖y‖⁻¹ * ⟪y, H y⟫_ℝ)) * ‖y‖ ^ 2 := by gcongr
    _ = ⟪y, H y⟫_ℝ := by field_simp
```

Q: And ghost functions never raise the energy?

A: Every unit vector of $U$ is also one of $W$, so $E(W)$ is a lower bound for all energies found in $U$, hence $E(W)\le E(U)$. The code asks for `U ≠ ⊥`, because the zero subspace has no unit vectors and its `energy` would be a meaningless 0.

```lean
/-- Adding ghost functions to a nonzero basis space never raises the variational energy. -/
theorem energy_mono (H : V →ₗ[ℝ] V) {U W : Submodule ℝ V} (hU : U ≠ ⊥) (hUW : U ≤ W) :
    energy H W ≤ energy H U := by
  obtain ⟨y, hy, h0⟩ := Submodule.exists_mem_ne_zero_of_ne_bot hU
  have h1 : ‖‖y‖⁻¹ • y‖ = 1 := by
    rw [norm_smul, norm_inv, norm_norm, inv_mul_cancel₀ (norm_ne_zero_iff.2 h0)]
  refine le_csInf ⟨_, _, U.smul_mem ‖y‖⁻¹ hy, h1, rfl⟩ ?_
  rintro r ⟨x, hx, hx1, rfl⟩
  exact energy_le H (hUW hx) hx1
```

Q: Monotonicity gives the sign. Where does the factor $1-a^2$ come from in a general basis?

A: From the stationarity of a minimizer. Let $w\in W$ be a unit vector with $\langle w,Hw\rangle=E(W)$. For $y\in W$ and real $t$, apply the previous inequality to $w+ty$. Since $H$ is symmetric,

$$0\le At^2+2Bt,\qquad A=\langle y,Hy\rangle-E(W)\|y\|^2,\quad B=\langle y,Hw\rangle-E(W)\langle y,w\rangle .$$

A quadratic that is never negative has discriminant at most zero, so $4B^2\le0$ and $B=0$. These are the Galerkin equations: the eigenvalue equation projected on $W$. Written in a basis of $W$, they are the secular equations. In the code, `key` is the quadratic and `discrim_le_zero` supplies the discriminant.

```lean
/-- A unit vector that minimizes the energy of a symmetric `H` over `W` satisfies the Galerkin
equations `⟨y, H w⟩ = E(W) ⟨y, w⟩` for every `y` in `W`. -/
theorem minimizer_galerkin {H : V →ₗ[ℝ] V} (hH : H.IsSymmetric) {W : Submodule ℝ V} {w y : V}
    (hw : w ∈ W) (hw1 : ‖w‖ = 1) (hmin : ⟪w, H w⟫_ℝ = energy H W) (hy : y ∈ W) :
    ⟪y, H w⟫_ℝ = energy H W * ⟪y, w⟫_ℝ := by
  have hs : ⟪w, H y⟫_ℝ = ⟪y, H w⟫_ℝ := by rw [← hH w y, real_inner_comm]
  have hc : ⟪w, y⟫_ℝ = ⟪y, w⟫_ℝ := real_inner_comm _ _
  have hww : ⟪w, w⟫_ℝ = 1 := by rw [real_inner_self_eq_norm_sq, hw1, one_pow]
  -- the energy excess of w + t y is a nonnegative quadratic in t without constant term
  have key : ∀ t : ℝ, 0 ≤ (⟪y, H y⟫_ℝ - energy H W * ⟪y, y⟫_ℝ) * (t * t)
      + (2 * (⟪y, H w⟫_ℝ - energy H W * ⟪y, w⟫_ℝ)) * t + 0 := by
    intro t
    have h := energy_mul_le H (W.add_mem hw (W.smul_mem t hy))
    rw [← real_inner_self_eq_norm_sq] at h
    simp only [map_add, map_smul, inner_add_left, inner_add_right, real_inner_smul_left,
      real_inner_smul_right] at h
    rw [hs, hc, hww, hmin] at h
    linarith
  have hd := discrim_le_zero key
  unfold discrim at hd
  have hz : (⟪y, H w⟫_ℝ - energy H W * ⟪y, w⟫_ℝ) ^ 2 = 0 :=
    le_antisymm (by linarith) (sq_nonneg _)
  exact sub_eq_zero.1 (pow_eq_zero_iff two_ne_zero |>.1 hz)
```

Now take a unit vector $x\in U$, put $a=\langle w,x\rangle$, and split off the remainder $r=x-aw$, which lies in $W$. Then $\|r\|^2=1-a^2$, and the Galerkin equation $\langle x,Hw\rangle=aE(W)$ gives

$$\langle r,Hr\rangle=\langle x,Hx\rangle-2a^2E(W)+a^2E(W)=\langle x,Hx\rangle-a^2E(W).$$

Let $M$ bound the energy of unit vectors in $W$ from above; the highest level computed in the enlarged basis will do. Then $\langle r,Hr\rangle\le M(1-a^2)$, so

$$E(U)-E(W)\le\langle x,Hx\rangle-E(W)\le(1-a^2)\,(M-E(W)).$$

In the proof, `hM` is applied to $r$, `simp only` expands the inner products, and `linarith` combines the inequalities.

```lean
/-- Superposition error inside the enlarged basis: let `w` be a unit minimizer of a symmetric `H`
over `W`, let `M` bound the energy on `W` from above, and let `x` be a unit vector of `U ≤ W`.
Then `0 ≤ E(U) - E(W) ≤ (1 - ⟨w, x⟩²) (M - E(W))`. -/
theorem superposition_error_le_of_minimizer {H : V →ₗ[ℝ] V} (hH : H.IsSymmetric)
    {U W : Submodule ℝ V} (hUW : U ≤ W) {w x : V} {M : ℝ}
    (hw : w ∈ W) (hw1 : ‖w‖ = 1) (hmin : ⟪w, H w⟫_ℝ = energy H W)
    (hM : ∀ y ∈ W, ⟪y, H y⟫_ℝ ≤ M * ‖y‖ ^ 2) (hx : x ∈ U) (hx1 : ‖x‖ = 1) :
    0 ≤ energy H U - energy H W ∧
      energy H U - energy H W ≤ (1 - ⟪w, x⟫_ℝ ^ 2) * (M - energy H W) := by
  have hU : U ≠ ⊥ := by
    intro h
    rw [h, Submodule.mem_bot] at hx
    simp [hx] at hx1
  refine ⟨sub_nonneg.2 (energy_mono H hU hUW), ?_⟩
  have hg := minimizer_galerkin hH hw hw1 hmin (hUW hx)
  have hs : ⟪w, H x⟫_ℝ = ⟪x, H w⟫_ℝ := by rw [← hH w x, real_inner_comm]
  have hc : ⟪x, w⟫_ℝ = ⟪w, x⟫_ℝ := real_inner_comm _ _
  have hww : ⟪w, w⟫_ℝ = 1 := by rw [real_inner_self_eq_norm_sq, hw1, one_pow]
  have hxx : ⟪x, x⟫_ℝ = 1 := by rw [real_inner_self_eq_norm_sq, hx1, one_pow]
  -- bound the energy of the part of x orthogonal to w
  have h := hM _ (W.sub_mem (hUW hx) (W.smul_mem ⟪w, x⟫_ℝ hw))
  rw [← real_inner_self_eq_norm_sq] at h
  simp only [map_sub, map_smul, inner_sub_left, inner_sub_right, real_inner_smul_left,
    real_inner_smul_right] at h
  rw [hs, hg, hc, hww, hxx, hmin] at h
  linarith [energy_le H hx hx1]
```

Q: That uses the minimizer in $W$. I was promised the ground state and the full spectral width of $H$ on `V`.

A: For that, expand in an orthonormal eigenbasis $e_i$ with eigenvalues $\mu_i$ and $c_i=\langle e_i,x\rangle$:

$$\langle x,Hx\rangle=\sum_i\mu_ic_i^2,\qquad \|x\|^2=\sum_ic_i^2 .$$

Bounding each $\mu_i$ bounds the sum. In the code `hE` and `hN` are these two expansions, and the inequalities are then taken term by term.

```lean
/-- Lower and upper bounds on the eigenvalues of a symmetric `H` bound `⟨x, H x⟩` in units
of the squared norm of `x`. -/
theorem eigenvalue_bounds {H : V →ₗ[ℝ] V} (hH : H.IsSymmetric) (x : V) :
    (∀ m : ℝ, (∀ μ, Module.End.HasEigenvalue H μ → m ≤ μ) → m * ‖x‖ ^ 2 ≤ ⟪x, H x⟫_ℝ) ∧
    (∀ M : ℝ, (∀ μ, Module.End.HasEigenvalue H μ → μ ≤ M) → ⟪x, H x⟫_ℝ ≤ M * ‖x‖ ^ 2) := by
  have hex : ∀ i, ∃ μ : ℝ, Module.End.HasEigenvalue H μ ∧
      H (hH.eigenvectorBasis rfl i) = μ • hH.eigenvectorBasis rfl i :=
    fun i => ⟨_, hH.hasEigenvalue_eigenvalues rfl i, hH.apply_eigenvectorBasis rfl i⟩
  choose μ hμ hb using hex
  -- expand energy and norm in the eigenbasis
  have hE : ⟪x, H x⟫_ℝ = ∑ i, μ i * ⟪hH.eigenvectorBasis rfl i, x⟫_ℝ ^ 2 := by
    rw [← (hH.eigenvectorBasis rfl).sum_inner_mul_inner x (H x)]
    refine Finset.sum_congr rfl fun i _ => ?_
    rw [← hH (hH.eigenvectorBasis rfl i) x, hb, real_inner_smul_left,
      real_inner_comm (hH.eigenvectorBasis rfl i) x]
    ring
  have hN : ‖x‖ ^ 2 = ∑ i, ⟪hH.eigenvectorBasis rfl i, x⟫_ℝ ^ 2 := by
    rw [← real_inner_self_eq_norm_sq, ← (hH.eigenvectorBasis rfl).sum_inner_mul_inner x x]
    refine Finset.sum_congr rfl fun i _ => ?_
    rw [real_inner_comm (hH.eigenvectorBasis rfl i) x]
    ring
  rw [hE, hN]
  constructor
  · intro m hm
    rw [Finset.mul_sum]
    exact Finset.sum_le_sum fun i _ => mul_le_mul_of_nonneg_right (hm _ (hμ i)) (sq_nonneg _)
  · intro M hM
    rw [Finset.mul_sum]
    exact Finset.sum_le_sum fun i _ => mul_le_mul_of_nonneg_right (hM _ (hμ i)) (sq_nonneg _)
```

So no unit vector has energy below the least eigenvalue $E_0$. If a subspace contains a unit eigenvector $u$ with $Hu=E_0u$, that value is reached, and the variational energy there is $E_0$.

```lean
/-- If the basis space contains a unit eigenvector for the least eigenvalue `E0` of a
symmetric `H`, its variational energy is `E0`. -/
theorem energy_eq_ground {H : V →ₗ[ℝ] V} (hH : H.IsSymmetric) {W : Submodule ℝ V} {E0 : ℝ}
    (h0 : IsLeast {μ : ℝ | Module.End.HasEigenvalue H μ} E0) {u : V}
    (hu : u ∈ W) (hu1 : ‖u‖ = 1) (hEu : H u = E0 • u) : energy H W = E0 := by
  apply le_antisymm
  · have h := energy_le H hu hu1
    rwa [hEu, real_inner_smul_right, real_inner_self_eq_norm_sq, hu1, one_pow, mul_one] at h
  · refine le_csInf ⟨_, u, hu, hu1, rfl⟩ ?_
    rintro r ⟨x, -, hx1, rfl⟩
    have h := (eigenvalue_bounds hH x).1 E0 fun μ hμ => h0.2 hμ
    rwa [hx1, one_pow, mul_one] at h
```

Q: Must my ghost-augmented basis contain the ground state?

A: No. In the main theorem `u` is any unit ground state in `V`, and a degenerate ground level is allowed. `IsLeast` and `IsGreatest` say that $E_0$ and $E_{\max}$ are the extreme eigenvalues of $H$ on `V`. The vector `x` is any unit vector of $U$, and the overlap $a$ appears as `⟪u, x⟫_ℝ`. The conclusion has three parts:

$$0\le E(U)-E(W),\qquad E(U)-E(W)\le(1-a^2)(E_{\max}-E_0),$$

and $E(U)=E(W)$ when $a^2=1$.

To derive it, apply the previous bound with the whole space in place of $W$, $u$ as minimizer and $M=E_{\max}$. This gives $E(U)-E_0\le(1-a^2)(E_{\max}-E_0)$. Monotonicity gives $E_0\le E(W)\le E(U)$, so $E(U)-E(W)$ is no larger than $E(U)-E_0$. If $a^2=1$, then $E(U)\le E_0$ and all three energies coincide. The code names the comparison with the whole space `hb` and the two monotonicity steps `hWT` and `hm`.

```lean
/-- Basis-set superposition error: let a symmetric `H` have extreme eigenvalues `E0` and `Emax`
and a unit ground state `u`, and let `U ≤ W` contain a unit vector `x`. Then `E(U) - E(W)` lies
between `0` and `(1 - ⟨u, x⟩²) (Emax - E0)`, and it vanishes if `⟨u, x⟩² = 1`. -/
theorem superposition_error_le {H : V →ₗ[ℝ] V} (hH : H.IsSymmetric) {U W : Submodule ℝ V}
    (hUW : U ≤ W) {E0 Emax : ℝ}
    (h0 : IsLeast {μ : ℝ | Module.End.HasEigenvalue H μ} E0)
    (hmax : IsGreatest {μ : ℝ | Module.End.HasEigenvalue H μ} Emax) {u x : V}
    (hu1 : ‖u‖ = 1) (hEu : H u = E0 • u) (hx : x ∈ U) (hx1 : ‖x‖ = 1) :
    0 ≤ energy H U - energy H W ∧
      energy H U - energy H W ≤ (1 - ⟪u, x⟫_ℝ ^ 2) * (Emax - E0) ∧
      (⟪u, x⟫_ℝ ^ 2 = 1 → energy H U = energy H W) := by
  have ne : ∀ S : Submodule ℝ V, x ∈ S → S ≠ ⊥ := by
    intro S hS h
    rw [h, Submodule.mem_bot] at hS
    simp [hS] at hx1
  have hT : energy H ⊤ = E0 := energy_eq_ground hH h0 Submodule.mem_top hu1 hEu
  have hmin : ⟪u, H u⟫_ℝ = energy H ⊤ := by
    rw [hT, hEu, real_inner_smul_right, real_inner_self_eq_norm_sq, hu1, one_pow, mul_one]
  -- compare both basis spaces with the complete one
  have hb := (superposition_error_le_of_minimizer hH (le_top : U ≤ ⊤) Submodule.mem_top hu1 hmin
    (fun y _ => (eigenvalue_bounds hH y).2 Emax fun μ hμ => hmax.2 hμ) hx hx1).2
  have hWT := energy_mono H (ne W (hUW hx)) le_top
  have hm := energy_mono H (ne U hx) hUW
  rw [hT] at hb hWT
  refine ⟨by linarith, by linarith, fun ha => ?_⟩
  rw [ha, sub_self, zero_mul] at hb
  linarith
```

Q: Then you have bounded the whole basis-set error of $U$, and the superposition error only as a part of it.

A: Yes, and that is why $W$ is absent from the right-hand side. The version with the minimizer $w$ does see $W$: if $U=W$, choosing $x=w$ makes its bound zero.

Q: Is the bound ever reached?

A: Yes, in the example we began with. The last theorem allows any $W$ containing $u$ and $v$, and takes $U$ to be the line through $au+bv$. Here `a` is a coefficient, and it equals the overlap with $u$. Each unit vector on the line is $c(au+bv)$ with $c^2=1$, so all have energy $a^2E_0+b^2E_1$, while $E(W)=E_0$. When $E_1=E_{\max}$, the error equals the general bound.

```lean
/-- Exact error of a one-function basis: let `u` be a unit ground state of a symmetric `H` and `v`
a unit eigenvector of eigenvalue `E1` orthogonal to `u`, both in `W`. For `a² + b² = 1` the span
of `a u + b v` lies in `W` and has superposition error `(1 - a²) (E1 - E0)`. -/
theorem superposition_error_two_level {H : V →ₗ[ℝ] V} (hH : H.IsSymmetric)
    {W : Submodule ℝ V} {E0 E1 a b : ℝ}
    (h0 : IsLeast {μ : ℝ | Module.End.HasEigenvalue H μ} E0) {u v : V}
    (hu : u ∈ W) (hv : v ∈ W) (hu1 : ‖u‖ = 1) (hv1 : ‖v‖ = 1) (huv : ⟪u, v⟫_ℝ = 0)
    (hEu : H u = E0 • u) (hEv : H v = E1 • v) (hab : a ^ 2 + b ^ 2 = 1) :
    Submodule.span ℝ {a • u + b • v} ≤ W ∧
      energy H (Submodule.span ℝ {a • u + b • v}) - energy H W = (1 - a ^ 2) * (E1 - E0) := by
  have hvu : ⟪v, u⟫_ℝ = 0 := by rw [real_inner_comm, huv]
  have huu : ⟪u, u⟫_ℝ = 1 := by rw [real_inner_self_eq_norm_sq, hu1, one_pow]
  have hvv : ⟪v, v⟫_ℝ = 1 := by rw [real_inner_self_eq_norm_sq, hv1, one_pow]
  have hn : ‖a • u + b • v‖ ^ 2 = 1 := by
    rw [← real_inner_self_eq_norm_sq]
    simp only [inner_add_left, inner_add_right, real_inner_smul_left, real_inner_smul_right,
      huv, hvu, huu, hvv]
    linarith
  have hE : ⟪a • u + b • v, H (a • u + b • v)⟫_ℝ = a ^ 2 * E0 + b ^ 2 * E1 := by
    simp only [map_add, map_smul, hEu, hEv, inner_add_left, inner_add_right,
      real_inner_smul_left, real_inner_smul_right, huv, hvu, huu, hvv]
    ring
  have hn1 : ‖a • u + b • v‖ = 1 :=
    (pow_eq_one_iff_of_nonneg (norm_nonneg _) two_ne_zero).1 hn
  have hmem := Submodule.mem_span_singleton_self (R := ℝ) (a • u + b • v)
  -- every unit vector of the line has the same energy
  have hS : energy H (Submodule.span ℝ {a • u + b • v}) = a ^ 2 * E0 + b ^ 2 * E1 := by
    apply le_antisymm
    · rw [← hE]
      exact energy_le H hmem hn1
    · refine le_csInf ⟨_, _, hmem, hn1, rfl⟩ ?_
      rintro r ⟨z, hz, hz1, rfl⟩
      obtain ⟨c, rfl⟩ := Submodule.mem_span_singleton.1 hz
      rw [norm_smul, hn1, mul_one, Real.norm_eq_abs] at hz1
      have hc : c * c = 1 := by rw [← abs_mul_abs_self, hz1, one_mul]
      rw [map_smul, real_inner_smul_left, real_inner_smul_right, hE, ← mul_assoc, hc, one_mul]
  refine ⟨(Submodule.span_singleton_le_iff_mem _ _).2
    (W.add_mem (W.smul_mem a hu) (W.smul_mem b hv)), ?_⟩
  rw [hS, energy_eq_ground hH h0 hu hu1 hEu]
  linear_combination E1 * hab

end

end BasisSetSuperposition
```

```lean
#print axioms BasisSetSuperposition.superposition_error_le
#print axioms BasisSetSuperposition.superposition_error_two_level
```

```
'BasisSetSuperposition.superposition_error_le' depends on axioms: [propext, Classical.choice, Quot.sound]
'BasisSetSuperposition.superposition_error_two_level' depends on axioms: [propext, Classical.choice, Quot.sound]
```

Q: What about the smallest space that has a unit vector?

A: If `V` has dimension one, then $U=W$, $a^2=1$ and $E_{\max}=E_0$, so error and bound are both zero.

Q: And for a real dimer?

A: For one electron, $E(U)-E(W)$ is the counterpoise correction of one monomer at its geometry in the dimer. The same holds for full configuration interaction, with $U$ and $W$ the spans of all the monomer's determinants built from the smaller and the enlarged basis. Hartree–Fock is different, since it minimizes over determinants, which do not form a subspace.

The step left to you is the passage from `V` to the complete space of wavefunctions. There the kinetic energy has no upper limit, so $E_{\max}$ grows as the reference space is refined. For a fixed $U$ that contains no exact ground state, $1-a^2$ eventually stays away from zero, so the bound with $E_{\max}$ grows without limit. The version with the minimizer $w$ avoids this, since its $M$ can be chosen from $W$ alone.
